import Mathlib

/-!
# Currents and resistances of a small circular metal contact

Two equal metal half-spaces touch through one circular orifice of radius al in a thin insulating screen. The metal has the conductivity sg and the electron mean free path el, and vv is the voltage between the far ends. The electrons are degenerate, with constant density of states and speed over the energies that carry current.

Two descriptions of the contact occur. In the first, Ohm's law holds locally everywhere. In the second, a hemisphere of radius el is drawn around the orifice on each side. Electrons cross the region between the hemispheres without collisions, and Ohm's law holds only outside, where the current spreads radially. The symbol q is the resistance of the two outer regions together, divided by that of the collisionless region in series with them.
-/

open Real

namespace CurrentsAndResistancesOfASmall

/-- The current 2·sg·al·vv from Ohm's law applied everywhere, divided by the collisionless current through the orifice at the same voltage vv, is 8·el/(3π·al). -/
theorem ohmic_current_over_collisionless_current (al el sg vv : ℝ) (hal : 0 < al) (hel : 0 < el) (hsg : 0 < sg) (hvv : 0 < vv) :
    2 * sg * al * vv / (3 * π * sg * al ^ 2 * vv / (4 * el)) = 8 * el / (3 * π * al) := by
  field_simp
  ring

/-- The resistance 1/(π·sg·el) of the two outer regions together, divided by the resistance 4·el/(3π·sg·al²) of the collisionless region, is 3·al²/(4·el²). -/
theorem outer_resistance_over_collisionless_resistance (al el sg : ℝ) (hal : 0 < al) (hel : 0 < el) (hsg : 0 < sg) :
    1 / (π * sg * el) / (4 * el / (3 * π * sg * al ^ 2)) = 3 * al ^ 2 / (4 * el ^ 2) := by
  field_simp

/-- The collisionless region takes the fraction 1/(1 + q) of the total voltage. One minus the square of this fraction equals q(2 + q)/(1 + q)². -/
theorem one_sub_sq_collisionless_voltage_fraction (q : ℝ) (hq : 0 < q) :
    1 - 1 / (1 + q) ^ 2 = q * (2 + q) / (1 + q) ^ 2 := by
  field_simp
  ring

end CurrentsAndResistancesOfASmall
